import Mathlib

/-!
# Slope of a field plate for a uniform lateral field in a depleted GaN channel

A grounded field plate slopes above a depleted GaN channel at y = 0; x runs towards the drain, y upwards. The electric field is −∇φ; flux density means permittivity times field. Media are linear, without volume charge. The design requires no flux into the GaN and a uniform potential gradient Ez = ∂φ/∂x > 0 along the channel (field x-component −Ez). Here sg is the net fixed charge per area, ei the insulator's permittivity, th the plate's angle to the channel, ms its slope. Off the design bias, with isotropic GaN of permittivity es and a grounded wall below the plate's foot (the origin), potential corrections vary as r^ν with distance r from the foot, ν being a zero of an interface-matching determinant. An optional AlGaN barrier has thickness tt, permittivity eb and sheet charges s1 below, sg − s1 above; frac is a height divided by tt.
-/

open Real

namespace SlopeOfAFieldPlateFor

/-- For the insulator potential Ez·x − sg·y/ei, the upward flux density −ei·∂φ/∂y equals the sheet charge density sg. -/
theorem insulator_flux_equals_sheet_charge (x y Ez sg ei : ℝ) (hx : 0 < x) (hy : 0 < y) (hEz : 0 < Ez) (hsg : 0 < sg) (hei : 0 < ei) :
    (-ei) * deriv (fun y ↦ Ez * x - sg * y / ei) y = sg := by
  have hder : HasDerivAt (fun y ↦ Ez * x - sg * y / ei) _ y :=
    (((hasDerivAt_id' _).const_mul sg).div_const ei).const_sub (Ez * x)
  rw [hder.deriv]
  field_simp

/-- The insulator potential Ez·x − sg·y/ei is zero on the straight line y = ms·x with slope ms = ei·Ez/sg. -/
theorem potential_vanishes_on_sloped_plate (x Ez sg ei ms : ℝ) (hx : 0 < x) (hEz : 0 < Ez) (hsg : 0 < sg) (hei : 0 < ei)
    (ems : ms = ei * Ez / sg) :
    Ez * x - sg * (ms * x) / ei = 0 := by
  subst ems
  field_simp
  ring

/-- For a plate at angle th, take the trial potential sg·p/(ei·cos th) in the insulator, where p = x·sin th − y·cos th is the distance from the plate. Its upward flux density −ei·∂φ/∂y equals sg. -/
theorem trial_potential_flux_equals_sheet_charge (x y sg ei th : ℝ) (hx : 0 < x) (hy : 0 < y) (hsg : 0 < sg) (hei : 0 < ei) (hth : 0 < th)
    (hne : ei * cos th ≠ 0) :
    (-ei) * deriv (fun y ↦ sg * (x * sin th - y * cos th) / (ei * cos th)) y = sg := by
  have hder : HasDerivAt (fun y ↦ sg * (x * sin th - y * cos th) / (ei * cos th)) _ y :=
    ((((hasDerivAt_id' _).mul_const (cos th)).const_sub (x * sin th)).const_mul sg).div_const (ei * cos th)
  rw [hder.deriv]
  grind

/-- The trial potential sg·(x·sin th − y·cos th)/(ei·cos th) has zero derivative along the direction (cos th, sin th) of the plate. -/
theorem trial_potential_has_no_gradient_along_plate (x y sg ei th : ℝ) (hx : 0 < x) (hy : 0 < y) (hsg : 0 < sg) (hei : 0 < ei) (hth : 0 < th)
    (hne : ei * cos th ≠ 0) :
    cos th * deriv (fun x ↦ sg * (x * sin th - y * cos th) / (ei * cos th)) x + sin th * deriv (fun y ↦ sg * (x * sin th - y * cos th) / (ei * cos th)) y = 0 := by
  have hder1 : HasDerivAt (fun x ↦ sg * (x * sin th - y * cos th) / (ei * cos th)) _ x :=
    ((((hasDerivAt_id' _).mul_const (sin th)).sub_const (y * cos th)).const_mul sg).div_const (ei * cos th)
  have hder2 : HasDerivAt (fun y ↦ sg * (x * sin th - y * cos th) / (ei * cos th)) _ y :=
    ((((hasDerivAt_id' _).mul_const (cos th)).const_sub (x * sin th)).const_mul sg).div_const (ei * cos th)
  rw [hder1.deriv, hder2.deriv]
  ring

/-- At the exponent ν = 1, the matching determinant ei·cos(ν·th)·sin(νπ/2) + es·sin(ν·th)·cos(νπ/2) equals ei·cos th. -/
theorem matching_determinant_at_exponent_one (ei es th : ℝ) (hei : 0 < ei) (hes : 0 < es) (hth : 0 < th) :
    ei * cos (1 * th) * sin (1 * π / 2) + es * sin (1 * th) * cos (1 * π / 2) = ei * cos th := by
  norm_num

/-- At the exponent ν = 2, the matching determinant ei·cos(ν·th)·sin(νπ/2) + es·sin(ν·th)·cos(νπ/2) equals −es·sin(2·th). -/
theorem matching_determinant_at_exponent_two (ei es th : ℝ) (hei : 0 < ei) (hes : 0 < es) (hth : 0 < th) :
    ei * cos (2 * th) * sin (2 * π / 2) + es * sin (2 * th) * cos (2 * π / 2) = (-es) * sin (2 * th) := by
  norm_num

/-- For the potential Ez·x − s1·y/eb in a barrier between the GaN and the insulator, the upward flux density −eb·∂φ/∂y equals the charge density s1 on the barrier's lower face. -/
theorem barrier_flux_equals_lower_face_charge (x y Ez eb s1 : ℝ) (hx : 0 < x) (hy : 0 < y) (hEz : 0 < Ez) (heb : 0 < eb) (hs1 : 0 < s1) :
    (-eb) * deriv (fun y ↦ Ez * x - s1 * y / eb) y = s1 := by
  have hder : HasDerivAt (fun y ↦ Ez * x - s1 * y / eb) _ y :=
    (((hasDerivAt_id' _).const_mul s1).div_const eb).const_sub (Ez * x)
  rw [hder.deriv]
  field_simp

/-- The barrier potential Ez·x − s1·y/eb and the insulator potential Ez·x − s1·tt/eb − sg·(y − tt)/ei agree at the top of the barrier, y = tt. -/
theorem potential_continuous_at_barrier_top (x Ez sg ei eb s1 tt : ℝ) (hx : 0 < x) (hEz : 0 < Ez) (hsg : 0 < sg) (hei : 0 < ei)
    (heb : 0 < eb) (hs1 : 0 < s1) (htt : 0 < tt) :
    Ez * x - s1 * tt / eb = Ez * x - s1 * tt / eb - sg * (tt - tt) / ei := by
  ring

/-- The upward flux density of the insulator potential minus that of the barrier potential equals sg − s1, the charge density on the barrier's upper face. -/
theorem flux_jump_equals_upper_face_charge (x y Ez sg ei eb s1 tt : ℝ) (hx : 0 < x) (hy : 0 < y) (hEz : 0 < Ez) (hsg : 0 < sg)
    (hei : 0 < ei) (heb : 0 < eb) (hs1 : 0 < s1) (htt : 0 < tt) :
    (-ei) * deriv (fun y ↦ Ez * x - s1 * tt / eb - sg * (y - tt) / ei) y + eb * deriv (fun y ↦ Ez * x - s1 * y / eb) y = sg - s1 := by
  have hder1 : HasDerivAt (fun y ↦ Ez * x - s1 * tt / eb - sg * (y - tt) / ei) _ y :=
    ((((hasDerivAt_id' _).sub_const tt).const_mul sg).div_const ei).const_sub (Ez * x - s1 * tt / eb)
  have hder2 : HasDerivAt (fun y ↦ Ez * x - s1 * y / eb) _ y :=
    (((hasDerivAt_id' _).const_mul s1).div_const eb).const_sub (Ez * x)
  rw [hder1.deriv, hder2.deriv]
  field_simp
  ring

/-- With the barrier present, the insulator potential is zero on the line y = tt + (x − x₀)·ms, where x₀ = s1·tt/(eb·Ez). The slope ms = ei·Ez/sg is the same as without the barrier. -/
theorem potential_vanishes_on_shifted_plate_with_same_slope (x Ez sg ei eb s1 tt ms : ℝ) (hx : 0 < x) (hEz : 0 < Ez) (hsg : 0 < sg) (hei : 0 < ei)
    (heb : 0 < eb) (hs1 : 0 < s1) (htt : 0 < tt) (ems : ms = ei * Ez / sg) :
    Ez * x - s1 * tt / eb - sg * (tt + (x - s1 * tt / (eb * Ez)) * ms - tt) / ei = 0 := by
  subst ems
  field_simp
  ring

/-- The barrier potential Ez·x − s1·y/eb is zero at the points (frac·x₀, frac·tt), where x₀ = s1·tt/(eb·Ez). These lie on the straight line from the origin through the point (x₀, tt) at the top of the barrier. -/
theorem barrier_potential_vanishes_on_line_from_origin (Ez eb s1 tt frac : ℝ) (hEz : 0 < Ez) (heb : 0 < eb) (hs1 : 0 < s1) (htt : 0 < tt)
    (hfrac : 0 < frac) :
    Ez * (frac * s1 * tt / (eb * Ez)) - s1 * (frac * tt) / eb = 0 := by
  field_simp
  ring

end SlopeOfAFieldPlateFor
